import Mathlib

/-!
# Free energies of metal silicides and the silane–hydrogen gas

A metal forms solid silicides of fixed composition in an ideal gas of silane and hydrogen. Formation free energies are counted from the solid elements.

For three phases in order of rising silicon content, ga, gb and gc are the formation free energies per mole of metal atoms, taken as positive. A is the increase in silicon atoms per metal atom from the first phase to the second, and B that from the second to the third.

In a plot of formation free energy per mole of metal atoms against silicon atoms per metal atom, a straight line has intercept aa and slope bb, both taken as positive. The atomic fraction of silicon is w, so there are w/(1 − w) silicon atoms per metal atom.

The mole fraction of silane in the gas is y, and that of hydrogen is 1 − y.
-/

open Real

namespace FreeEnergiesOfMetalSilicidesAnd

/-- The formation free energy of the middle phase minus that of the mixture of its neighbours with the same silicon content, per mole of metal atoms, is A·B/(A + B) times a difference of slopes. This difference is the slope from the first phase to the second minus the slope from the second to the third. -/
theorem phase_minus_neighbour_mixture_eq_weighted_slope_difference (ga gb gc A B : ℝ) (hga : 0 < ga) (hgb : 0 < gb) (hgc : 0 < gc) (hA : 0 < A) (hB : 0 < B) :
    gb - (B * ga + A * gc) / (A + B) = A * B / (A + B) * ((gb - ga) / A - (gc - gb) / B) := by
  field_simp
  ring

/-- When the line is redrawn as free energy per mole of all atoms against w, its tangent at w reaches the height bb at w = 1. This height is the slope of the original line. -/
theorem per_atom_tangent_height_at_pure_silicon_eq_slope (w aa bb : ℝ) (hw : 0 < w) (haa : 0 < aa) (hbb : 0 < bb) (hne : 1 - w ≠ 0) :
    (1 - w) * (aa + bb * w / (1 - w)) + (1 - w) * deriv (fun w ↦ (1 - w) * (aa + bb * w / (1 - w))) w = bb := by
  have hder : HasDerivAt (fun w ↦ (1 - w) * (aa + bb * w / (1 - w))) _ w :=
    ((hasDerivAt_id' _).const_sub 1).fun_mul ((((hasDerivAt_id' _).const_mul bb).fun_div ((hasDerivAt_id' _).const_sub 1) hne).const_add aa)
  rw [hder.deriv]
  field_simp
  ring

/-- The silane mole fraction divided by the square of the hydrogen mole fraction, y/(1 − y)², has the derivative (1 + y)/(1 − y)³ with respect to y. -/
theorem deriv_silane_fraction_over_hydrogen_fraction_sq (y : ℝ) (hy : 0 < y) (hne : (1 - y) ^ 2 ≠ 0) (hne1 : (1 - y) ^ 3 ≠ 0) :
    deriv (fun y ↦ y / (1 - y) ^ 2) y = (1 + y) / (1 - y) ^ 3 := by
  have hder : HasDerivAt (fun y ↦ y / (1 - y) ^ 2) _ y :=
    (hasDerivAt_id' _).fun_div (((hasDerivAt_id' _).const_sub 1).fun_pow 2) hne
  rw [hder.deriv]
  grind

end FreeEnergiesOfMetalSilicidesAnd
